import Mathlib

/-!
# Sheets needed to hold the drive of a nanosheet stack after a cut in cell height

A logic cell holds an n-type and a p-type stack side by side, each with n gate-all-around sheets of width w and thickness t. Its height is 2w+sg, with sg (spacing and margins) fixed. A height cut dd, shared equally, narrows each sheet by dd/2. Drive is taken proportional to the effective width, initially 2n(w+t), with current per unit perimeter unchanged. The continuous count n(w+t)/(w+t−dd/2) is the unrounded sheet number that holds the drive; m is a sheet number after the cut. For unequal stacks, a1 and a2 are the initial half-perimeters (width plus thickness) of n-type and p-type sheets. In a generalised model, a sheet loses width x and carries current proportional to its width plus th. Here th = s·r·t/2 for s gated side faces, each carrying r times the top face's current per unit perimeter.
-/

open Real

namespace SheetsNeededToHoldTheDrive

/-- The fraction dd/(2w) of its width that a sheet loses equals the fraction dd/(2w + sg) cut from the cell height, times 1 + sg/(2w). -/
theorem fractional_width_loss_from_fractional_height_cut (w dd sg : ℝ) (hw : 0 < w) (hdd : 0 < dd) (hsg : 0 < sg) :
    dd / (2 * w) = dd / (2 * w + sg) * (1 + sg / (2 * w)) := by
  field_simp

/-- With the continuous count of sheets, each narrowed to w − dd/2, the effective width equals its original value 2n(w + t). -/
theorem continuous_count_keeps_effective_width (w t n dd : ℝ) (hw : 0 < w) (ht : 0 < t) (hn : 0 < n) (hdd : 0 < dd)
    (hne : w + t - dd / 2 ≠ 0) :
    2 * (n * (w + t) / (w + t - dd / 2)) * (w - dd / 2 + t) = 2 * n * (w + t) := by
  grind

/-- The continuous count minus n equals the perimeter n·dd lost by the original sheets, divided by the perimeter 2(w + t) − dd of one narrowed sheet. -/
theorem extra_sheets_eq_lost_perimeter_div_new_perimeter (w t n dd : ℝ) (hw : 0 < w) (ht : 0 < t) (hn : 0 < n) (hdd : 0 < dd)
    (hne : w + t - dd / 2 ≠ 0) (hne1 : 2 * (w + t) - dd ≠ 0) :
    n * (w + t) / (w + t - dd / 2) - n = n * dd / (2 * (w + t) - dd) := by
  grind

/-- At the cut dd = 2(w + t)(1 − n/m), the continuous count is exactly m. -/
theorem continuous_count_at_step_limit (w t n m : ℝ) (hw : 0 < w) (ht : 0 < t) (hn : 0 < n) (hm : 0 < m)
    (hne : w + t - 2 * (w + t) * (1 - n / m) / 2 ≠ 0) :
    n * (w + t) / (w + t - 2 * (w + t) * (1 - n / m) / 2) = m := by
  grind

/-- The cut 2(w + t)(1 − n/m) for m sheets minus the corresponding cut for m − 1 sheets equals 2(w + t)n/(m(m − 1)). -/
theorem spacing_of_successive_step_limits (w t n m : ℝ) (hw : 0 < w) (ht : 0 < t) (hn : 0 < n) (hm : 0 < m) (hne : m - 1 ≠ 0)
    (hne1 : m * (m - 1) ≠ 0) :
    2 * (w + t) * (1 - n / m) - 2 * (w + t) * (1 - n / (m - 1)) = 2 * (w + t) * n / (m * (m - 1)) := by
  field_simp
  ring

/-- If the n-type stack gives up the width dd·a1/(a1 + a2), its share of the cut in proportion to perimeter, its continuous count is n(a1 + a2)/(a1 + a2 − dd). -/
theorem n_stack_count_for_proportional_sharing (n dd a1 a2 : ℝ) (hn : 0 < n) (hdd : 0 < dd) (ha1 : 0 < a1) (ha2 : 0 < a2)
    (hne : a1 - dd * a1 / (a1 + a2) ≠ 0) (hne1 : a1 + a2 - dd ≠ 0) :
    n * a1 / (a1 - dd * a1 / (a1 + a2)) = n * (a1 + a2) / (a1 + a2 - dd) := by
  field_simp

/-- If the p-type stack gives up the rest of the cut, dd − dd·a1/(a1 + a2), its continuous count is also n(a1 + a2)/(a1 + a2 − dd). -/
theorem p_stack_count_for_proportional_sharing (n dd a1 a2 : ℝ) (hn : 0 < n) (hdd : 0 < dd) (ha1 : 0 < a1) (ha2 : 0 < a2)
    (hne : a2 - (dd - dd * a1 / (a1 + a2)) ≠ 0) (hne1 : a1 + a2 - dd ≠ 0) :
    n * a2 / (a2 - (dd - dd * a1 / (a1 + a2))) = n * (a1 + a2) / (a1 + a2 - dd) := by
  grind

/-- For sheets with side-face term th that lose the width x, the continuous count n(w + th)/(w + th − x) equals n(1 + x/(w + th − x)). -/
theorem continuous_count_with_side_face_term (w n x th : ℝ) (hw : 0 < w) (hn : 0 < n) (hx : 0 < x) (hth : 0 < th)
    (hne : w + th - x ≠ 0) :
    n * (w + th) / (w + th - x) = n * (1 + x / (w + th - x)) := by
  field_simp
  ring

/-- The derivative of the continuous count n(w + th)/(w + th − x) with respect to the side-face term th is −n·x/(w + th − x)². -/
theorem deriv_continuous_count_wrt_side_face_term (w n x th : ℝ) (hw : 0 < w) (hn : 0 < n) (hx : 0 < x) (hth : 0 < th)
    (hne : w + th - x ≠ 0) (hne1 : (w + th - x) ^ 2 ≠ 0) :
    deriv (fun th ↦ n * (w + th) / (w + th - x)) th = (-n) * x / (w + th - x) ^ 2 := by
  have hder : HasDerivAt (fun th ↦ n * (w + th) / (w + th - x)) _ th :=
    (((hasDerivAt_id' _).const_add w).const_mul n).fun_div (((hasDerivAt_id' _).const_add w).sub_const x) hne
  rw [hder.deriv]
  ring

/-- For m ≠ n, the side-face term th = m·x/(m − n) − w makes the continuous count exactly m. -/
theorem side_face_term_giving_chosen_count (w n m x : ℝ) (hw : 0 < w) (hn : 0 < n) (hm : 0 < m) (hx : 0 < x)
    (hne : w + (m * x / (m - n) - w) - x ≠ 0) (hne1 : m - n ≠ 0) :
    n * (w + (m * x / (m - n) - w)) / (w + (m * x / (m - n) - w) - x) = m := by
  grind

/-- For a forksheet cell, modelled with one gated side face (th = t/2) and an equally shared cut (x = dd/2), the continuous count is n(2w + t)/(2w + t − dd). -/
theorem forksheet_continuous_count (w t n dd : ℝ) (hw : 0 < w) (ht : 0 < t) (hn : 0 < n) (hdd : 0 < dd)
    (hne : w + t / 2 - dd / 2 ≠ 0) (hne1 : 2 * w + t - dd ≠ 0) :
    n * (w + t / 2) / (w + t / 2 - dd / 2) = n * (2 * w + t) / (2 * w + t - dd) := by
  field_simp

/-- The continuous count of the side-by-side cell at a cut 2·dd equals n(w + t)/(w + t − dd). This is the count per tier of a complementary stacked cell, in which each tier gives up the whole cut dd. -/
theorem side_by_side_count_at_double_cut_eq_stacked_count (w t n dd : ℝ) (hw : 0 < w) (ht : 0 < t) (hn : 0 < n) (hdd : 0 < dd)
    (hne : w + t - 2 * dd / 2 ≠ 0) (hne1 : w + t - dd ≠ 0) :
    n * (w + t) / (w + t - 2 * dd / 2) = n * (w + t) / (w + t - dd) := by
  ring

end SheetsNeededToHoldTheDrive
